import Mathlib

/-!
# Viscous stress and growth of an oxide shell on cylindrical silicon

A viscous oxide shell grows on a rigid cylindrical silicon core of radius a. The oxide is an incompressible Newtonian liquid of viscosity eta in radial flow without inertia, and its free surface at radius B carries no traction. At distance r from the axis, v is the outward oxide velocity, srr the radial stress and stt the hoop stress (tension positive); p is the pressure relative to ambient. At the interface, oxide leaves the silicon at speed u, sig is the radial stress, and dv is the velocity's difference quotient over a cell of width g. For silicon surrounding the oxide, the interface lies at radius A and the free surface at b. The interface recedes at speed s, and one volume of silicon becomes Om volumes of oxide. The core radius is ai when growth starts and at' after time t; dt is a time step.
-/

open Real

namespace ViscousStressAndGrowthOfAn

/-- For the oxide velocity u·a/r, the product of radius and velocity has zero derivative with respect to r. This velocity thus satisfies the incompressibility condition for radial flow. -/
theorem radius_times_velocity_is_uniform (r a u : ℝ) (hr : 0 < r) (ha : 0 < a) (hu : 0 < u) :
    deriv (fun r ↦ r * (u * a / r)) r = 0 := by
  have hder : HasDerivAt (fun r ↦ r * (u * a / r)) _ r :=
    (hasDerivAt_id' _).fun_mul ((hasDerivAt_const _ (u * a)).fun_div (hasDerivAt_id' _) (by positivity))
  rw [hder.deriv]
  field_simp
  ring

/-- With the velocity u·a/r and the pressure −2·eta·u·a/B², the Newtonian stress law gives the radial stress −2·eta·u·a·(1/r² − 1/B²). -/
theorem radial_stress_from_pressure_and_velocity_gradient (r a B eta u p srr : ℝ) (hr : 0 < r) (ha : 0 < a) (hB : 0 < B) (heta : 0 < eta)
    (hu : 0 < u) (ep : p = (-2) * eta * u * a / B ^ 2)
    (esrr : srr = (-2) * eta * u * a * (1 / r ^ 2 - 1 / B ^ 2)) :
    (-p) + 2 * eta * deriv (fun r ↦ u * a / r) r = srr := by
  subst esrr ep
  have hder : HasDerivAt (fun r ↦ u * a / r) _ r :=
    (hasDerivAt_const _ (u * a)).fun_div (hasDerivAt_id' _) (by positivity)
  rw [hder.deriv]
  ring

/-- With the hoop strain rate v/r and the pressure −2·eta·u·a/B², the Newtonian stress law gives the hoop stress 2·eta·u·a·(1/r² + 1/B²). -/
theorem hoop_stress_from_pressure_and_hoop_strain_rate (r a B eta u p stt v : ℝ) (hr : 0 < r) (ha : 0 < a) (hB : 0 < B) (heta : 0 < eta)
    (hu : 0 < u) (ep : p = (-2) * eta * u * a / B ^ 2)
    (estt : stt = 2 * eta * u * a * (1 / r ^ 2 + 1 / B ^ 2)) (ev : v = u * a / r) :
    (-p) + 2 * eta * v / r = stt := by
  subst ev estt ep
  ring

/-- For oxide moving towards the axis with velocity −u·A/r, the viscous part of the radial stress at the interface minus that at the free surface is −2·eta·u·A·(1/b² − 1/A²). -/
theorem concave_viscous_stress_difference (eta u A b : ℝ) (heta : 0 < eta) (hu : 0 < u) (hA : 0 < A) (hb : 0 < b) :
    2 * eta * deriv (fun r ↦ (-u) * A / r) A - 2 * eta * deriv (fun r ↦ (-u) * A / r) b = (-2) * eta * u * A * (1 / b ^ 2 - 1 / A ^ 2) := by
  have hder1 : HasDerivAt (fun r ↦ (-u) * A / r) _ A :=
    (hasDerivAt_const _ ((-u) * A)).fun_div (hasDerivAt_id' _) (by positivity)
  have hder2 : HasDerivAt (fun r ↦ (-u) * A / r) _ b :=
    (hasDerivAt_const _ ((-u) * A)).fun_div (hasDerivAt_id' _) (by positivity)
  rw [hder1.deriv, hder2.deriv]
  ring

/-- If the velocity gradient at the core surface is replaced by the one-sided difference quotient over a cell of width g, the computed radial stress exceeds the exact one by 2·eta·u·g/(a·(a + g)). -/
theorem one_sided_difference_stress_error (a B eta u g dv p sig : ℝ) (ha : 0 < a) (hB : 0 < B) (heta : 0 < eta) (hu : 0 < u)
    (hg : 0 < g) (edv : dv = (u * a / (a + g) - u * a / a) / g)
    (ep : p = (-2) * eta * u * a / B ^ 2)
    (esig : sig = (-2) * eta * u * a * (1 / a ^ 2 - 1 / B ^ 2)) :
    (-p) + 2 * eta * dv - sig = 2 * eta * u * g / (a * (a + g)) := by
  subst esig ep edv
  field_simp
  ring

/-- For a core that shrinks at constant speed s from radius ai, the squared outer radius Om·ai² − (Om − 1)·at'² changes at the rate 2·(Om − 1)·s·at'. -/
theorem growth_rate_of_squared_outer_radius (s Om t ai at' : ℝ) (hs : 0 < s) (hOm : 0 < Om) (ht : 0 < t) (hai : 0 < ai)
    (eat' : at' = ai - s * t) :
    deriv (fun t ↦ Om * ai ^ 2 - (Om - 1) * (ai - s * t) ^ 2) t = 2 * (Om - 1) * s * at' := by
  subst eat'
  have hder : HasDerivAt (fun t ↦ Om * ai ^ 2 - (Om - 1) * (ai - s * t) ^ 2) _ t :=
    (((((hasDerivAt_id' _).const_mul s).const_sub ai).fun_pow 2).const_mul (Om - 1)).const_sub (Om * ai ^ 2)
  rw [hder.deriv]
  ring

/-- An explicit Euler step of both radii, with oxide velocity (Om − 1)·s at the interface, changes B² + (Om − 1)·a² by dt²·(((Om − 1)·s·a/B)² + (Om − 1)·s²). -/
theorem euler_step_change_of_conserved_bracket (a B s Om dt : ℝ) (ha : 0 < a) (hB : 0 < B) (hs : 0 < s) (hOm : 0 < Om) (hdt : 0 < dt) :
    (B + (Om - 1) * s * a * dt / B) ^ 2 + (Om - 1) * (a - s * dt) ^ 2 - B ^ 2 - (Om - 1) * a ^ 2 = dt ^ 2 * (((Om - 1) * s * a / B) ^ 2 + (Om - 1) * s ^ 2) := by
  field_simp
  ring

end ViscousStressAndGrowthOfAn
